import Mathlib

/-!
# Two derivatives in the WKB exponent of an exponential contact barrier

An electron of mass m in a parabolic band tunnels without scattering from a metal contact at x = 0 into a gated semiconductor film. Keeping only the slowest electrostatic mode, with screening length λ, the barrier is U(x) = Φ·exp(−x/λ). En is the energy of motion along x, with 0 < En < Φ, measured from the band edge far inside the channel. The leading-order WKB transmission is exp(−S), where S = (2√(2m)/ħ)·∫√(U − En) dx over the forbidden region.

The variable s = √(U − En) turns ∫√(U − En) dx into 2λ·∫s²/(s² + En) ds, taken from 0 to √(Φ − En). The angle th, between 0 and π/2, is defined by En/Φ = cos²(th). Then S = γ·(sin(th) − th·cos(th)), with γ = 4λ√(2mΦ)/ħ. The theorems prove two differentiation steps.
-/

open Real

namespace TwoDerivativesInTheWkbExponent

/-- For s > 0 and En > 0, the derivative of s − √En·arctan(s/√En) with respect to s is s²/(s² + En), the integrand of the WKB exponent in the variable s, up to a constant factor. -/
theorem antiderivative_of_substituted_wkb_integrand (s En : ℝ) (hs : 0 < s) (hEn : 0 < En) :
    deriv (fun s ↦ s - √En * arctan (s / √En)) s = s ^ 2 / (s ^ 2 + En) := by
  have hder : HasDerivAt (fun s ↦ s - √En * arctan (s / √En)) _ s :=
    (hasDerivAt_id' _).fun_sub (((hasDerivAt_id' _).div_const (√En)).arctan.const_mul (√En))
  rw [hder.deriv]
  field_simp
  rw [Real.sq_sqrt (by positivity)]
  ring

/-- For th > 0, the scaled WKB exponent S/γ = sin(th) − th·cos(th) has derivative th·sin(th) with respect to th. -/
theorem angle_derivative_of_scaled_wkb_exponent (th : ℝ) (hth : 0 < th) :
    deriv (fun th ↦ sin th - th * cos th) th = th * sin th := by
  have hder : HasDerivAt (fun th ↦ sin th - th * cos th) _ th :=
    (hasDerivAt_id' _).sin.fun_sub ((hasDerivAt_id' _).fun_mul (hasDerivAt_id' _).cos)
  rw [hder.deriv]
  ring

end TwoDerivativesInTheWkbExponent
